import Mathlib

/-!
# Effective shear viscosity of a lamellar film with two kinds of layers

A film of flat lamellae is sheared steadily between parallel plates. The layers are Newtonian, incompressible and adhere perfectly; inertia and pressure gradients are absent. The two layer viscosities are a and b, with volume fractions f and 1 − f. Lying layers (parallel to the plates) give the effective viscosity HL = 1/(f/a + (1 − f)/b). Standing layers (normal along the vorticity axis) give f·a + (1 − f)·b.

For layers tilted about the flow axis, with period small against the film thickness, th is the angle between the layer normal and the plate normal. In units of plate speed over gap, the velocity gradient has a component of size sin th along the layers in both kinds of layer. Its component along the layer normal is (HL/a)·cos th or (HL/b)·cos th, respectively. The theorems are algebraic identities between these expressions.
-/

open Real

namespace EffectiveShearViscosityOfALamellar

/-- For positive a, b and f and nonzero denominators, the standing viscosity exceeds or differs from the lying viscosity by exactly f(1 − f)(a − b)²/(f·b + (1 − f)·a), the difference being taken as standing minus lying. -/
theorem standing_minus_lying_viscosity (a b f : ℝ) (ha : 0 < a) (hb : 0 < b) (hf : 0 < f) (hne : f / a + (1 - f) / b ≠ 0)
    (hne1 : f * b + (1 - f) * a ≠ 0) :
    f * a + (1 - f) * b - 1 / (f / a + (1 - f) / b) = f * (1 - f) * (a - b) ^ 2 / (f * b + (1 - f) * a) := by
  grind

/-- For tilted layers, the volume average of layer viscosity times squared velocity gradient (in units of plate speed over gap) equals the lying viscosity HL times cos² th plus the standing viscosity times sin² th. -/
theorem tilted_mean_viscosity_times_squared_gradient (a b f th HL : ℝ) (ha : 0 < a) (hb : 0 < b) (hf : 0 < f) (hne : f / a + (1 - f) / b ≠ 0)
    (eHL : HL = 1 / (f / a + (1 - f) / b)) :
    f * a * ((sin th) ^ 2 + (HL / a) ^ 2 * (cos th) ^ 2) + (1 - f) * b * ((sin th) ^ 2 + (HL / b) ^ 2 * (cos th) ^ 2) = HL * (cos th) ^ 2 + (f * a + (1 - f) * b) * (sin th) ^ 2 := by
  subst eHL
  grind

end EffectiveShearViscosityOfALamellar
